import Mathlib

/-!
# Mass shift of the 1s2s–1s2p triplet line of a two-electron ion

Two nonrelativistic electrons of mass ms are bound to a nucleus of mass Ms, as in C⁴⁺. In the centre-of-mass frame, pa and pb are the electrons' momentum components along one axis; the nucleus has −(pa+pb). States are modelled as symmetrised products of hydrogenic orbitals, in atomic units. Za is the 1s orbital's charge parameter; xa, ya, za are an electron's coordinates relative to the nucleus. Zs is the nuclear charge, shared by all unscreened orbitals. For these, a triplet level's first-order specific mass shift is −(ms/Ms)Q, with Q = |⟨b|p|1s⟩|² for outer orbital b. For 2p with charge parameter Z₂, Q = 512·Za⁵Z₂⁵/(2Za+Z₂)⁸. For 2s, Q vanishes by symmetry; wrongly replacing the vector p by the radial momentum gives a matrix element of magnitude 4√2·Zs/27. The values of all integrals are taken as given.
-/

open Real

namespace MassShiftOfTheSS

/-- Along one axis, the kinetic energy of the two electrons and the recoiling nucleus equals that of two particles with reduced mass ms·Ms/(ms+Ms), plus the cross term pa·pb/Ms. -/
theorem kinetic_energy_eq_reduced_mass_term_add_cross_term (ms Ms pa pb : ℝ) (hms : 0 < ms) (hMs : 0 < Ms) :
    (pa ^ 2 + pb ^ 2) / (2 * ms) + (pa + pb) ^ 2 / (2 * Ms) = (pa ^ 2 + pb ^ 2) / (2 * (ms * Ms / (ms + Ms))) + pa * pb / Ms := by
  field_simp
  ring

/-- Squaring 4√2·Zs/27, the magnitude of the radial momentum's matrix element between 1s and 2s, gives 32·Zs²/729, the wrong value of Q for 1s2s. -/
theorem wrong_2s_exchange_factor_value (Zs : ℝ) (hZs : 0 < Zs) :
    (4 * √2 * Zs / 27) ^ 2 = 32 * Zs ^ 2 / 729 := by
  field_simp
  rw [Real.sq_sqrt (by positivity)]
  ring

/-- At a point with positive coordinates, the derivative of the 1s exponential exp(−Za·r) with respect to za is −Za·za/r times that exponential, where r = √(xa²+ya²+za²). -/
theorem z_derivative_of_1s_exponential (Za xa ya za : ℝ) (hZa : 0 < Za) (hxa : 0 < xa) (hya : 0 < ya) (hza : 0 < za) :
    deriv (fun za ↦ exp ((-Za) * √(xa ^ 2 + ya ^ 2 + za ^ 2))) za = (-Za) * za / √(xa ^ 2 + ya ^ 2 + za ^ 2) * exp ((-Za) * √(xa ^ 2 + ya ^ 2 + za ^ 2)) := by
  have hder : HasDerivAt (fun za ↦ exp ((-Za) * √(xa ^ 2 + ya ^ 2 + za ^ 2))) _ za :=
    (((((hasDerivAt_id' _).fun_pow 2).const_add (xa ^ 2 + ya ^ 2)).sqrt (by positivity)).const_mul (-Za)).exp
  rw [hder.deriv]
  ring

/-- When both orbital charges equal Zs, the expression for Q of 1s2p, 512·Zs¹⁰/(3Zs)⁸, reduces to 512·Zs²/6561. -/
theorem unscreened_2p_exchange_factor_value (Zs : ℝ) (hZs : 0 < Zs) :
    512 * Zs ^ 10 / (3 * Zs) ^ 8 = 512 * Zs ^ 2 / 6561 := by
  field_simp
  ring

/-- For unscreened orbitals, the electron repulsion (Coulomb minus exchange integral) of the 1s2p triplet, (59/243 − 112/6561)·Zs, exceeds that of the 1s2s triplet, (17/81 − 16/729)·Zs, by 248·Zs/6561, the line energy in this model. -/
theorem triplet_repulsion_difference_value (Zs : ℝ) (hZs : 0 < Zs) :
    (59 / 243 - 112 / 6561) * Zs - (17 / 81 - 16 / 729) * Zs = 248 * Zs / 6561 := by
  ring

/-- For unscreened orbitals, the wrong value of Q for 1s2s, 32·Zs²/729, is 9/16 of the value for 1s2p, 512·Zs²/6561, whatever the positive nuclear charge Zs. -/
theorem wrong_2s_to_2p_exchange_ratio_eq_nine_sixteenths (Zs : ℝ) (hZs : 0 < Zs) :
    32 * Zs ^ 2 / 729 / (512 * Zs ^ 2 / 6561) = 9 / 16 := by
  field_simp
  ring

end MassShiftOfTheSS
